import Mathlib

/-!
# Degrees of rate control for reversible adsorption followed by an irreversible surface reaction

An ideal gas A adsorbs reversibly on an empty site, A(g) + * ⇌ A*, and reacts irreversibly, A* → products + *. Rate constants have transition-state form with coverage-independent free energies.

The standard free energies divided by kT are ga (adsorption/desorption transition state), gb (reaction transition state), gx (adsorbed A*), gg (gas A) and gs (empty site). pr > 0 is the pressure divided by the standard pressure. In units of kT/h, A1 = pr·exp(−(ga − gg − gs)) is the adsorption rate per empty site, B1 = exp(−(ga − gx)) the desorption constant and C1 = exp(−(gb − gx)) the reaction constant; D1 = A1 + B1 + C1.

The steady-state coverage θ = A1/D1 and rate A1·C1/D1 (in units of kT/h) are taken as given. A species' degree of rate control is minus the derivative of ln(rate) with respect to its G/kT, everything else fixed.
-/

open Real

namespace DegreesOfRateControlForReversible

/-- The degree of rate control of the adsorption/desorption transition state is C1/D1. -/
theorem rate_control_of_adsorption_transition_state (pr ga gb gx gg gs C1 A1 B1 D1 : ℝ) (hpr : 0 < pr) (eC1 : C1 = exp (-(gb - gx)))
    (eA1 : A1 = pr * exp (-(ga - gg - gs))) (eB1 : B1 = exp (-(ga - gx)))
    (eD1 : D1 = A1 + B1 + C1) :
    -deriv (fun ga ↦ log (pr * exp (-(ga - gg - gs)) * exp (-(gb - gx)) / (pr * exp (-(ga - gg - gs)) + exp (-(ga - gx)) + exp (-(gb - gx))))) ga = C1 / D1 := by
  subst eD1 eB1 eA1 eC1
  have hder : HasDerivAt (fun ga ↦ log (pr * exp (-(ga - gg - gs)) * exp (-(gb - gx)) / (pr * exp (-(ga - gg - gs)) + exp (-(ga - gx)) + exp (-(gb - gx))))) _ ga :=
    ((((((hasDerivAt_id' _).sub_const gg).sub_const gs).fun_neg.exp.const_mul pr).mul_const (exp (-(gb - gx)))).fun_div ((((((hasDerivAt_id' _).sub_const gg).sub_const gs).fun_neg.exp.const_mul pr).fun_add ((hasDerivAt_id' _).sub_const gx).fun_neg.exp).add_const (exp (-(gb - gx)))) (by positivity)).log (by positivity)
  rw [hder.deriv]
  field_simp
  ring

/-- The degree of rate control of the transition state of the surface reaction is (A1 + B1)/D1. -/
theorem rate_control_of_reaction_transition_state (pr ga gb gx gg gs A1 B1 C1 D1 : ℝ) (hpr : 0 < pr)
    (eA1 : A1 = pr * exp (-(ga - gg - gs))) (eB1 : B1 = exp (-(ga - gx)))
    (eC1 : C1 = exp (-(gb - gx))) (eD1 : D1 = A1 + B1 + C1) :
    -deriv (fun gb ↦ log (pr * exp (-(ga - gg - gs)) * exp (-(gb - gx)) / (pr * exp (-(ga - gg - gs)) + exp (-(ga - gx)) + exp (-(gb - gx))))) gb = (A1 + B1) / D1 := by
  subst eD1 eC1 eB1 eA1
  have hder : HasDerivAt (fun gb ↦ log (pr * exp (-(ga - gg - gs)) * exp (-(gb - gx)) / (pr * exp (-(ga - gg - gs)) + exp (-(ga - gx)) + exp (-(gb - gx))))) _ gb :=
    ((((hasDerivAt_id' _).sub_const gx).fun_neg.exp.const_mul (pr * exp (-(ga - gg - gs)))).fun_div (((hasDerivAt_id' _).sub_const gx).fun_neg.exp.const_add (pr * exp (-(ga - gg - gs)) + exp (-(ga - gx)))) (by positivity)).log (by positivity)
  rw [hder.deriv]
  field_simp
  ring

/-- The degree of rate control of the adsorbed intermediate A* is −A1/D1, which is minus its coverage θ. -/
theorem rate_control_of_adsorbate_eq_neg_coverage (pr ga gb gx gg gs A1 B1 C1 D1 : ℝ) (hpr : 0 < pr)
    (eA1 : A1 = pr * exp (-(ga - gg - gs))) (eB1 : B1 = exp (-(ga - gx)))
    (eC1 : C1 = exp (-(gb - gx))) (eD1 : D1 = A1 + B1 + C1) :
    -deriv (fun gx ↦ log (pr * exp (-(ga - gg - gs)) * exp (-(gb - gx)) / (pr * exp (-(ga - gg - gs)) + exp (-(ga - gx)) + exp (-(gb - gx))))) gx = (-A1) / D1 := by
  subst eD1 eC1 eB1 eA1
  have hder : HasDerivAt (fun gx ↦ log (pr * exp (-(ga - gg - gs)) * exp (-(gb - gx)) / (pr * exp (-(ga - gg - gs)) + exp (-(ga - gx)) + exp (-(gb - gx))))) _ gx :=
    ((((hasDerivAt_id' _).const_sub gb).fun_neg.exp.const_mul (pr * exp (-(ga - gg - gs)))).fun_div ((((hasDerivAt_id' _).const_sub ga).fun_neg.exp.const_add (pr * exp (-(ga - gg - gs)))).fun_add ((hasDerivAt_id' _).const_sub gb).fun_neg.exp) (by positivity)).log (by positivity)
  rw [hder.deriv]
  field_simp
  ring

/-- The degree of rate control of the gas A is −(B1 + C1)/D1, which is minus the fraction 1 − θ of empty sites. -/
theorem rate_control_of_gas_eq_neg_empty_fraction (pr ga gb gx gg gs B1 C1 A1 D1 : ℝ) (hpr : 0 < pr) (eB1 : B1 = exp (-(ga - gx)))
    (eC1 : C1 = exp (-(gb - gx))) (eA1 : A1 = pr * exp (-(ga - gg - gs)))
    (eD1 : D1 = A1 + B1 + C1) :
    -deriv (fun gg ↦ log (pr * exp (-(ga - gg - gs)) * exp (-(gb - gx)) / (pr * exp (-(ga - gg - gs)) + exp (-(ga - gx)) + exp (-(gb - gx))))) gg = (-(B1 + C1)) / D1 := by
  subst eD1 eA1 eC1 eB1
  have hder : HasDerivAt (fun gg ↦ log (pr * exp (-(ga - gg - gs)) * exp (-(gb - gx)) / (pr * exp (-(ga - gg - gs)) + exp (-(ga - gx)) + exp (-(gb - gx))))) _ gg :=
    ((((((hasDerivAt_id' _).const_sub ga).sub_const gs).fun_neg.exp.const_mul pr).mul_const (exp (-(gb - gx)))).fun_div ((((((hasDerivAt_id' _).const_sub ga).sub_const gs).fun_neg.exp.const_mul pr).add_const (exp (-(ga - gx)))).add_const (exp (-(gb - gx)))) (by positivity)).log (by positivity)
  rw [hder.deriv]
  field_simp
  ring

/-- The degree of rate control of the empty site is −(B1 + C1)/D1, which is minus the fraction 1 − θ of empty sites. -/
theorem rate_control_of_empty_site_eq_neg_empty_fraction (pr ga gb gx gg gs B1 C1 A1 D1 : ℝ) (hpr : 0 < pr) (eB1 : B1 = exp (-(ga - gx)))
    (eC1 : C1 = exp (-(gb - gx))) (eA1 : A1 = pr * exp (-(ga - gg - gs)))
    (eD1 : D1 = A1 + B1 + C1) :
    -deriv (fun gs ↦ log (pr * exp (-(ga - gg - gs)) * exp (-(gb - gx)) / (pr * exp (-(ga - gg - gs)) + exp (-(ga - gx)) + exp (-(gb - gx))))) gs = (-(B1 + C1)) / D1 := by
  subst eD1 eA1 eC1 eB1
  have hder : HasDerivAt (fun gs ↦ log (pr * exp (-(ga - gg - gs)) * exp (-(gb - gx)) / (pr * exp (-(ga - gg - gs)) + exp (-(ga - gx)) + exp (-(gb - gx))))) _ gs :=
    (((((hasDerivAt_id' _).const_sub (ga - gg)).fun_neg.exp.const_mul pr).mul_const (exp (-(gb - gx)))).fun_div (((((hasDerivAt_id' _).const_sub (ga - gg)).fun_neg.exp.const_mul pr).add_const (exp (-(ga - gx)))).add_const (exp (-(gb - gx)))) (by positivity)).log (by positivity)
  rw [hder.deriv]
  field_simp
  ring

end DegreesOfRateControlForReversible
